import Mathlib

/-!
# Factorised inclusion–exclusion sums for an empty region in a hard-sphere or hard-disk fluid

In an equilibrium fluid of identical hard spheres or disks, the third virial coefficient can be obtained from the probability that a region contains no particle centre. The symbol n is the number of centres in the region, so n(n − 1)/2 counts the unordered pairs and n(n − 1)(n − 2)/6 the unordered triplets of these centres. The indicator of an empty region, equal to 1 for n = 0 and to 0 otherwise, is bounded by truncated inclusion–exclusion sums: from above by the sum that stops at pairs, and from below by the sum that stops at triplets. These bounds are read off from factorised forms of the two sums. The theorems give the factorisations as polynomial identities, valid for any real n.
-/

open Real

namespace FactorisedInclusionExclusionSumsForAn

/-- The inclusion–exclusion sum through pairs, 1 − n + n(n − 1)/2, equals (n − 1)(n − 2)/2. -/
theorem inclusion_exclusion_through_pairs_factorises (n : ℝ) :
    1 - n + n * (n - 1) / 2 = (n - 1) * (n - 2) / 2 := by
  ring

/-- The inclusion–exclusion sum through triplets, 1 − n + n(n − 1)/2 − n(n − 1)(n − 2)/6, equals −(n − 1)(n − 2)(n − 3)/6. -/
theorem inclusion_exclusion_through_triplets_factorises (n : ℝ) :
    1 - n + n * (n - 1) / 2 - n * (n - 1) * (n - 2) / 6 = (-(n - 1)) * (n - 2) * (n - 3) / 6 := by
  ring

end FactorisedInclusionExclusionSumsForAn
